import Mathlib

/-!
# Paramagnon dispersion and the parameters of a nearly ferromagnetic metal

A paramagnetic metal at zero temperature has one parabolic band and spin response χ = χ₀/(1−Iχ₀), with free response χ₀ and exchange-correlation parameter I. Here k is the Fermi wave number, v is ħ times the Fermi velocity v_F, Ns = k²/(2π²v) is the density of states per spin and volume, and a = I·Ns is the Stoner parameter. For wave number q and frequency ω, x = q/(2k) and s = ω/(v_F·q).

The truncation χ₀/Ns = 1−x²/3+iπs/2 is assumed for small x and s. The following expressions are taken as given: dl = 1−a+aq²/(12k²) is the static Stoner denominator; Gam = 2vq·dl/(πa) is the paramagnon energy, where Im χ peaks; Xs = 2Ns/(1−a) is the static uniform SI spin susceptibility divided by μ₀μ_B². The coefficients of q and q³ in Gam are c1s and c3s, also written AA and BB.
-/

open Real

namespace ParamagnonDispersionAndTheParametersOf

/-- The prefactor 2πk³/((2π)³·v·q) of the momentum integral for χ₀, with q = 2kx, equals the density of states k²/(2π²v) divided by 4x. -/
theorem free_response_prefactor_eq_dos_div_four_x (x k v : ℝ) (hx : 0 < x) (hk : 0 < k) (hv : 0 < v) :
    2 * π * k ^ 3 / ((2 * π) ^ 3 * v * 2 * k * x) = k ^ 2 / (2 * π ^ 2 * v) / (4 * x) := by
  field_simp
  ring

/-- With the function G replaced by its cubic Taylor polynomial 2z − 2z³/3, the expression (G(x−s) + G(x+s))/(4x) for Re χ₀/Ns equals 1 − x²/3 − s². -/
theorem real_free_response_from_cubic_polynomial (x s : ℝ) (hx : 0 < x) (hs : 0 < s) :
    (2 * (x - s) - 2 * (x - s) ^ 3 / 3 + (2 * (x + s) - 2 * (x + s) ^ 3 / 3)) / (4 * x) = 1 - x ^ 2 / 3 - s ^ 2 := by
  field_simp
  ring

/-- The paramagnon energy equals c1s·q + c3s·q³, with c1s = 2v(1−a)/(πa) and c3s = v/(6πk²). -/
theorem paramagnon_energy_eq_linear_plus_cubic (a q k v dl Gam c1s c3s : ℝ) (ha : 0 < a) (hq : 0 < q) (hk : 0 < k) (hv : 0 < v)
    (edl : dl = 1 - a + a * q ^ 2 / (12 * k ^ 2)) (eGam : Gam = 2 * v * q / (π * a) * dl)
    (ec1s : c1s = 2 * v * (1 - a) / (π * a)) (ec3s : c3s = v / (6 * π * k ^ 2)) :
    Gam = c1s * q + c3s * q ^ 3 := by
  subst ec3s ec1s eGam edl
  field_simp
  ring

/-- For nonzero c1s, the static Stoner denominator equals (1−a)(1 + q²ξ²), where ξ² = c3s/c1s is the squared correlation length. -/
theorem stoner_denominator_in_terms_of_correlation_length (a q k v c1s c3s dl : ℝ) (ha : 0 < a) (hq : 0 < q) (hk : 0 < k) (hv : 0 < v)
    (hne : c1s ≠ 0) (ec1s : c1s = 2 * v * (1 - a) / (π * a))
    (ec3s : c3s = v / (6 * π * k ^ 2)) (edl : dl = 1 - a + a * q ^ 2 / (12 * k ^ 2)) :
    dl = (1 - a) * (1 + q ^ 2 * c3s / c1s) := by
  subst edl ec3s ec1s
  grind

/-- At the critical point a = 1, the expression for the paramagnon energy reduces to the purely cubic term vq³/(6πk²). -/
theorem paramagnon_energy_cubic_at_critical_point (q k v : ℝ) (hq : 0 < q) (hk : 0 < k) (hv : 0 < v) :
    2 * v * q / (π * 1) * (1 - 1 + 1 * q ^ 2 / (12 * k ^ 2)) = v * q ^ 3 / (6 * π * k ^ 2) := by
  ring

/-- The density of states per spin and volume equals 1/(12π³·c3s). -/
theorem density_of_states_from_cubic_coefficient (k v Ns c3s : ℝ) (hk : 0 < k) (hv : 0 < v) (eNs : Ns = k ^ 2 / (2 * π ^ 2 * v))
    (ec3s : c3s = v / (6 * π * k ^ 2)) :
    1 / (12 * π ^ 3 * c3s) = Ns := by
  subst ec3s eNs
  field_simp
  ring

/-- For a ≠ 1, the Stoner enhancement S = 1/(1−a) equals 6π³·c3s·Xs. -/
theorem stoner_enhancement_from_cubic_coefficient_and_susceptibility (a k v Ns Xs c3s : ℝ) (ha : 0 < a) (hk : 0 < k) (hv : 0 < v) (hne : 1 - a ≠ 0)
    (eNs : Ns = k ^ 2 / (2 * π ^ 2 * v)) (eXs : Xs = 2 * Ns / (1 - a))
    (ec3s : c3s = v / (6 * π * k ^ 2)) :
    6 * π ^ 3 * c3s * Xs = 1 / (1 - a) := by
  subst ec3s eXs eNs
  field_simp

/-- For a ≠ 1, ħ times the Fermi velocity equals (π/2)·c1s·(S−1), where S = 6π³·c3s·Xs. -/
theorem fermi_velocity_from_dispersion_and_susceptibility (a k v Ns Xs c1s c3s : ℝ) (ha : 0 < a) (hk : 0 < k) (hv : 0 < v) (hne : 1 - a ≠ 0)
    (eNs : Ns = k ^ 2 / (2 * π ^ 2 * v)) (eXs : Xs = 2 * Ns / (1 - a))
    (ec1s : c1s = 2 * v * (1 - a) / (π * a)) (ec3s : c3s = v / (6 * π * k ^ 2)) :
    π / 2 * c1s * (6 * π ^ 3 * c3s * Xs - 1) = v := by
  subst ec3s ec1s eXs eNs
  field_simp
  ring

/-- For a ≠ 1, the squared Fermi wave number equals c1s·(S−1)/(12·c3s), where S = 6π³·c3s·Xs. -/
theorem fermi_wave_number_sq_from_dispersion_and_susceptibility (a k v Ns Xs c1s c3s : ℝ) (ha : 0 < a) (hk : 0 < k) (hv : 0 < v) (hne : 1 - a ≠ 0)
    (eNs : Ns = k ^ 2 / (2 * π ^ 2 * v)) (eXs : Xs = 2 * Ns / (1 - a))
    (ec1s : c1s = 2 * v * (1 - a) / (π * a)) (ec3s : c3s = v / (6 * π * k ^ 2)) :
    c1s * (6 * π ^ 3 * c3s * Xs - 1) / (12 * c3s) = k ^ 2 := by
  subst ec3s ec1s eXs eNs
  field_simp
  ring

/-- For positive q, AA and BB, the local exponent q·d ln(AA·q + BB·q³)/dq of the dispersion equals 1 + 2q²ξ²/(1 + q²ξ²), where ξ² = BB/AA. -/
theorem local_exponent_of_paramagnon_dispersion (q AA BB : ℝ) (hq : 0 < q) (hAA : 0 < AA) (hBB : 0 < BB) :
    q * deriv (fun q ↦ log (AA * q + BB * q ^ 3)) q = 1 + 2 * q ^ 2 * (BB / AA) / (1 + q ^ 2 * BB / AA) := by
  have hder : HasDerivAt (fun q ↦ log (AA * q + BB * q ^ 3)) _ q :=
    (((hasDerivAt_id' _).const_mul AA).fun_add (((hasDerivAt_id' _).fun_pow 3).const_mul BB)).log (by positivity)
  rw [hder.deriv]
  field_simp
  ring

end ParamagnonDispersionAndTheParametersOf
